import Mathlib

/-!
# Second-order response of a two-state charge-transfer molecule

A polar molecule in an electric field is modelled by a covalent state and an ionic state, with ionic dipole d, energy offset Δ, transfer energy τ and gap E = √(Δ²+4τ²). Its second-order Kubo response is taken as χ₀·G(x,y), where x, y are real input frequencies in units of E/ħ and

G(x,y) = [1−(x²+y²+(x+y)²)/6] / [(1−x²)(1−y²)(1−(x+y)²)].

At zero temperature χ₀ = (3/4)(d³/E²)·sin²θ·cosθ, with cosθ = Δ/E. The asymmetry is r = Δ/(2τ), and shape = r/(√(1+r²))⁵. Gs and Gp are the closed forms of G for second-harmonic generation and the electro-optic effect; eps is the detuning 1−2x or 1−x, as stated.

In the first theorem only, x and y are the Bohr frequencies of levels k and l relative to level n, and x1, x2 are real input frequencies. Throughout, x, y, eps and r are positive and denominators are nonzero.
-/

open Real

namespace SecondOrderResponseOfATwo

/-- The difference of the resonance factors 1/(x + x1) and 1/(y − x2), divided by the two-photon detuning y − x − x1 − x2, equals the product of the two factors. -/
theorem sum_over_states_denominators_combine (x y x1 x2 : ℝ) (hx : 0 < x) (hy : 0 < y) (hne : y - x - x1 - x2 ≠ 0) (hne1 : x + x1 ≠ 0)
    (hne2 : y - x2 ≠ 0) (hne3 : (x + x1) * (y - x2) ≠ 0) :
    (1 / (x + x1) - 1 / (y - x2)) / (y - x - x1 - x2) = 1 / ((x + x1) * (y - x2)) := by
  field_simp
  ring

/-- The factor G is unchanged when the input frequency x is replaced by −x − y, the negative of the output frequency: G(−x − y, y) = G(x, y). -/
theorem dispersion_factor_input_output_exchange (x y : ℝ) (hx : 0 < x) (hy : 0 < y)
    (hne : (1 - ((-x) - y) ^ 2) * (1 - y ^ 2) * (1 - ((-x) - y + y) ^ 2) ≠ 0)
    (hne1 : (1 - x ^ 2) * (1 - y ^ 2) * (1 - (x + y) ^ 2) ≠ 0) :
    (1 - (((-x) - y) ^ 2 + y ^ 2 + ((-x) - y + y) ^ 2) / 6) / ((1 - ((-x) - y) ^ 2) * (1 - y ^ 2) * (1 - ((-x) - y + y) ^ 2)) = (1 - (x ^ 2 + y ^ 2 + (x + y) ^ 2) / 6) / ((1 - x ^ 2) * (1 - y ^ 2) * (1 - (x + y) ^ 2)) := by
  ring

/-- With sin²θ = 1/(1 + r²), cosθ = r/√(1 + r²) and E²/τ² = 4(1 + r²) inserted, the zero-temperature static response χ₀, in units of d³/τ², equals (3/16)·r/(√(1 + r²))⁵. -/
theorem static_response_in_terms_of_asymmetry (r shape : ℝ) (hr : 0 < r) (eshape : shape = r / (√(1 + r ^ 2)) ^ 5) :
    3 / 4 * (1 / (1 + r ^ 2)) * (r / √(1 + r ^ 2)) / (4 * (1 + r ^ 2)) = 3 * shape / 16 := by
  subst eshape
  grind

/-- For two equal input frequencies, G(x, x) = 1/[(1 − x²)(1 − 4x²)]. -/
theorem second_harmonic_factor_closed_form (x Gs : ℝ) (hx : 0 < x) (hne : (1 - x ^ 2) * (1 - 4 * x ^ 2) ≠ 0)
    (hne1 : (1 - x ^ 2) * (1 - x ^ 2) * (1 - (x + x) ^ 2) ≠ 0)
    (eGs : Gs = 1 / ((1 - x ^ 2) * (1 - 4 * x ^ 2))) :
    (1 - (x ^ 2 + x ^ 2 + (x + x) ^ 2) / 6) / ((1 - x ^ 2) * (1 - x ^ 2) * (1 - (x + x) ^ 2)) = Gs := by
  subst eGs
  grind

/-- In terms of the detuning eps = 1 − 2x below the two-photon pole, the second-harmonic factor equals 4/[eps(2 − eps)(1 + eps)(3 − eps)]. -/
theorem second_harmonic_factor_in_two_photon_detuning (eps : ℝ) (heps : 0 < eps)
    (hne : (1 - ((1 - eps) / 2) ^ 2) * (1 - 4 * ((1 - eps) / 2) ^ 2) ≠ 0)
    (hne1 : eps * (2 - eps) * (1 + eps) * (3 - eps) ≠ 0) :
    1 / ((1 - ((1 - eps) / 2) ^ 2) * (1 - 4 * ((1 - eps) / 2) ^ 2)) = 4 / (eps * (2 - eps) * (1 + eps) * (3 - eps)) := by
  grind

/-- In terms of the detuning eps = 1 − x below the one-photon pole, the second-harmonic factor equals −1/[eps(2 − eps)(1 − 2·eps)(3 − 2·eps)]. -/
theorem second_harmonic_factor_in_one_photon_detuning (eps : ℝ) (heps : 0 < eps) (hne : (1 - (1 - eps) ^ 2) * (1 - 4 * (1 - eps) ^ 2) ≠ 0)
    (hne1 : eps * (2 - eps) * (1 - 2 * eps) * (3 - 2 * eps) ≠ 0) :
    1 / ((1 - (1 - eps) ^ 2) * (1 - 4 * (1 - eps) ^ 2)) = (-1) / (eps * (2 - eps) * (1 - 2 * eps) * (3 - 2 * eps)) := by
  grind

/-- With one input frequency zero, G(x, 0) = (1 − x²/3)/(1 − x²)². -/
theorem electro_optic_factor_closed_form (x Gp : ℝ) (hx : 0 < x) (hne : (1 - x ^ 2) ^ 2 ≠ 0)
    (hne1 : (1 - x ^ 2) * (1 - 0 ^ 2) * (1 - (x + 0) ^ 2) ≠ 0)
    (eGp : Gp = (1 - x ^ 2 / 3) / (1 - x ^ 2) ^ 2) :
    (1 - (x ^ 2 + 0 ^ 2 + (x + 0) ^ 2) / 6) / ((1 - x ^ 2) * (1 - 0 ^ 2) * (1 - (x + 0) ^ 2)) = Gp := by
  subst eGp
  ring

/-- For opposite input frequencies, the optical rectification factor G(x, −x) equals the electro-optic expression (1 − x²/3)/(1 − x²)². -/
theorem optical_rectification_factor_equals_electro_optic (x Gp : ℝ) (hx : 0 < x) (hne : (1 - x ^ 2) ^ 2 ≠ 0)
    (hne1 : (1 - x ^ 2) * (1 - (-x) ^ 2) * (1 - (x + (-x)) ^ 2) ≠ 0)
    (eGp : Gp = (1 - x ^ 2 / 3) / (1 - x ^ 2) ^ 2) :
    (1 - (x ^ 2 + (-x) ^ 2 + (x + (-x)) ^ 2) / 6) / ((1 - x ^ 2) * (1 - (-x) ^ 2) * (1 - (x + (-x)) ^ 2)) = Gp := by
  subst eGp
  ring

end SecondOrderResponseOfATwo
